import Mathlib

/-!
# Equilibration between two edge channels of graphene at filling factor 6

At filling factor ν = 6, a graphene edge carries six co-propagating modes: two form the outer channel and four the inner channel. Assume linear response, zero temperature and one electrochemical potential per channel, measured from equilibrium. Each outer mode exchanges electrons incoherently with one inner mode, with probability g > 0 per unit length. Excess current is injected into the outer channel alone, and x > 0 is the distance downstream from the injection point.

The symbols m0 and m1 are the potentials of the outer and inner channel at x, in units of the outer potential at injection. The theorems take as given the profiles

m0 = 1/3 + (2/3)·exp(−3gx/2), m1 = 1/3 − (1/3)·exp(−3gx/2),

and check them against current balance. Derivatives are with respect to x. Each mode carries an excess current proportional to its potential.
-/

open Real

namespace EquilibrationBetweenTwoEdgeChannelsOf

/-- The given potential profile of the two-mode outer channel satisfies the current balance equation 2·dm0/dx = −2g·(m0 − m1). -/
theorem outer_profile_satisfies_current_balance (x g m0 m1 : ℝ) (hx : 0 < x) (hg : 0 < g)
    (em0 : m0 = 1 / 3 + 2 / 3 * exp ((-3) * g * x / 2))
    (em1 : m1 = 1 / 3 - 1 / 3 * exp ((-3) * g * x / 2)) :
    2 * deriv (fun x ↦ 1 / 3 + 2 / 3 * exp ((-3) * g * x / 2)) x = (-2) * g * (m0 - m1) := by
  subst em1 em0
  have hder : HasDerivAt (fun x ↦ 1 / 3 + 2 / 3 * exp ((-3) * g * x / 2)) _ x :=
    ((((hasDerivAt_id' _).const_mul ((-3) * g)).div_const 2).exp.const_mul (2 / 3)).const_add (1 / 3)
  rw [hder.deriv]
  ring

/-- The given potential profile of the four-mode inner channel satisfies the current balance equation 4·dm1/dx = 2g·(m0 − m1). -/
theorem inner_profile_satisfies_current_balance (x g m0 m1 : ℝ) (hx : 0 < x) (hg : 0 < g)
    (em0 : m0 = 1 / 3 + 2 / 3 * exp ((-3) * g * x / 2))
    (em1 : m1 = 1 / 3 - 1 / 3 * exp ((-3) * g * x / 2)) :
    4 * deriv (fun x ↦ 1 / 3 - 1 / 3 * exp ((-3) * g * x / 2)) x = 2 * g * (m0 - m1) := by
  subst em1 em0
  have hder : HasDerivAt (fun x ↦ 1 / 3 - 1 / 3 * exp ((-3) * g * x / 2)) _ x :=
    ((((hasDerivAt_id' _).const_mul ((-3) * g)).div_const 2).exp.const_mul (1 / 3)).const_sub (1 / 3)
  rw [hder.deriv]
  ring

/-- For the given profiles, the sum 2·m0 + 4·m1, which is proportional to the total excess current, equals 2 at every distance x > 0. -/
theorem mode_weighted_potential_sum_is_conserved (x g m0 m1 : ℝ) (hx : 0 < x) (hg : 0 < g)
    (em0 : m0 = 1 / 3 + 2 / 3 * exp ((-3) * g * x / 2))
    (em1 : m1 = 1 / 3 - 1 / 3 * exp ((-3) * g * x / 2)) :
    2 * m0 + 4 * m1 = 2 := by
  subst em1 em0
  ring

/-- For the given profiles, the potential difference m0 − m1 between the channels equals exp(−3gx/2), an exponential decay with inverse equilibration length 3g/2. -/
theorem potential_difference_decays_exponentially (x g m0 m1 : ℝ) (hx : 0 < x) (hg : 0 < g)
    (em0 : m0 = 1 / 3 + 2 / 3 * exp ((-3) * g * x / 2))
    (em1 : m1 = 1 / 3 - 1 / 3 * exp ((-3) * g * x / 2)) :
    m0 - m1 = exp ((-3) * g * x / 2) := by
  subst em1 em0
  ring

end EquilibrationBetweenTwoEdgeChannelsOf
